import Mathlib

/-!
# Pi section of a through-silicon via: travelling waves and ladder merging

A through-silicon via and its return conductor form a uniform line of length L, total series impedance Z and total shunt admittance Y. Its electrical length is th = √(ZY), and its characteristic impedance is Zc = Z/th. Vb is the voltage at port 2 and Ib the current flowing out there. In the wave solution, x is the distance from port 1 divided by L.

Alternatively, the line is cut into N = 2ⁿ identical pi sections, merged in pairs by Kirchhoff's current law. A section has series impedance a and shunt admittance b at each end. In the last theorem, x is instead th/N, the electrical length of one initial section, and φ is defined by sinh(φ/2) = x/2.

These quantities are generally complex; the theorems take them real and positive.
-/

open Real

namespace PiSectionOfAThroughSilicon

/-- The voltage V, the sum of a forward and a backward wave with amplitudes set by Vb and Ib, has a derivative with respect to x equal to −th times the forward wave minus the backward wave. This difference is Zc·I, where I is the line current, so dV/dx = −th·Zc·I. -/
theorem wave_solution_satisfies_voltage_telegrapher_equation (th Zc x Vb Ib : ℝ) (hth : 0 < th) (hZc : 0 < Zc) (hx : 0 < x) (hVb : 0 < Vb)
    (hIb : 0 < Ib) :
    deriv (fun x ↦ (Vb + Zc * Ib) / 2 * exp (th * (1 - x)) + (Vb - Zc * Ib) / 2 * exp ((-th) * (1 - x))) x = (-th) * ((Vb + Zc * Ib) / 2 * exp (th * (1 - x)) - (Vb - Zc * Ib) / 2 * exp ((-th) * (1 - x))) := by
  have hder : HasDerivAt (fun x ↦ (Vb + Zc * Ib) / 2 * exp (th * (1 - x)) + (Vb - Zc * Ib) / 2 * exp ((-th) * (1 - x))) _ x :=
    ((((hasDerivAt_id' _).const_sub 1).const_mul th).exp.const_mul ((Vb + Zc * Ib) / 2)).fun_add ((((hasDerivAt_id' _).const_sub 1).const_mul (-th)).exp.const_mul ((Vb - Zc * Ib) / 2))
  rw [hder.deriv]
  ring

/-- The sum of the forward and backward waves at port 1, which is the voltage there, equals Vb·cosh(th) + Zc·Ib·sinh(th). -/
theorem port_one_voltage_from_port_two_values (th Zc Vb Ib : ℝ) (hth : 0 < th) (hZc : 0 < Zc) (hVb : 0 < Vb) (hIb : 0 < Ib) :
    (Vb + Zc * Ib) / 2 * exp th + (Vb - Zc * Ib) / 2 * exp (-th) = Vb * cosh th + Zc * Ib * sinh th := by
  simp only [Real.sinh_eq, Real.cosh_eq, Real.tanh_eq_sinh_div_cosh]
  field_simp
  ring

/-- The forward wave minus the backward wave at port 1, divided by Zc, is the current entering there. It equals Vb·sinh(th)/Zc + Ib·cosh(th). -/
theorem port_one_current_from_port_two_values (th Zc Vb Ib : ℝ) (hth : 0 < th) (hZc : 0 < Zc) (hVb : 0 < Vb) (hIb : 0 < Ib) :
    ((Vb + Zc * Ib) / 2 * exp th - (Vb - Zc * Ib) / 2 * exp (-th)) / Zc = Vb * sinh th / Zc + Ib * cosh th := by
  simp only [Real.sinh_eq, Real.cosh_eq, Real.tanh_eq_sinh_div_cosh]
  field_simp
  ring

/-- With u = 1 + ab, the section formed by merging two identical pi sections has series impedance 2ua and admittance b(1 + u)/u at each end. One plus the product of these two elements equals 2u² − 1. -/
theorem merging_two_sections_sends_u_to_two_u_sq_sub_one (a b : ℝ) (ha : 0 < a) (hb : 0 < b) :
    1 + 2 * (1 + a * b) * a * (b * (2 + a * b) / (1 + a * b)) = 2 * (1 + a * b) ^ 2 - 1 := by
  field_simp
  ring

/-- For a section of electrical length x, with φ/2 = arsinh(x/2), tanh(φ/2) equals x/(2√(1 + x²/4)). -/
theorem tanh_half_phi_from_section_electrical_length (x : ℝ) (hx : 0 < x) :
    tanh (arsinh (x / 2)) = x / (2 * √(1 + x ^ 2 / 4)) := by
  simp
  ring

end PiSectionOfAThroughSilicon
